import Mathlib

/-!
# Electrostatic energy of two hydrogen atoms with rigid 1s densities

Two hydrogen atoms A and B with rigid 1s densities e^(−2r)/π have nuclei a distance R apart (atomic units). Ees is their Coulomb interaction energy, VR the energy of a bare proton at distance R from A, and −PR the energy of B's electron cloud in A's potential. Their closed forms enter as hypotheses.

In Fourier space, k is the wave number, w = k²+4, and f = 16/w² is the 1s form factor. The transforms of VR and Ees are 4π(1−f)/k² and 4π(1−f)²/k². Inverting them leads to the integrals Iₘ(a) = ∫₀^∞ k sin(kR)/(k²+a²)ᵐ dk at parameter a = 2. The value I₁ = (π/2)e^(−aR), the recurrence Iₘ₊₁ = −(dIₘ/da)/(2ma) and the closed form of I₄ are taken as given. J2 and J3 are the closed forms of I₂ and I₃.
-/

open Real

namespace ElectrostaticEnergyOfTwoHydrogenAtoms

/-- For R > 0, the proton energy VR = e^(−2R)(1 + 1/R) and the cloud energy −PR = −e^(−2R)(3/8 + 3R/4 + R²/6) add up to the two-atom energy Ees = e^(−2R)(1/R + 5/8 − 3R/4 − R²/6). -/
theorem proton_plus_cloud_energy_eq_two_atom_energy (R Ees PR VR : ℝ) (hR : 0 < R)
    (eEes : Ees = exp ((-2) * R) * (1 / R + 5 / 8 - 3 * R / 4 - R ^ 2 / 6))
    (ePR : PR = exp ((-2) * R) * (3 / 8 + 3 * R / 4 + R ^ 2 / 6))
    (eVR : VR = exp ((-2) * R) * (1 + 1 / R)) :
    VR - PR = Ees := by
  subst eVR ePR eEes
  ring

/-- For k > 0, the factor (1 − f)/k² in the transform of the atom–proton energy equals 1/w + 4/w². -/
theorem atom_proton_transform_partial_fractions (k w : ℝ) (hk : 0 < k) (ew : w = k ^ 2 + 4) :
    (1 - 16 / w ^ 2) / k ^ 2 = 1 / w + 4 / w ^ 2 := by
  subst ew
  field_simp
  ring

/-- For k > 0, the factor (1 − f)²/k² in the transform of the two-atom energy equals 1/w + 4/w² − 16/w³ − 64/w⁴. -/
theorem two_atom_transform_partial_fractions (k w : ℝ) (hk : 0 < k) (ew : w = k ^ 2 + 4) :
    (1 - 16 / w ^ 2) ^ 2 / k ^ 2 = 1 / w + 4 / w ^ 2 - 16 / w ^ 3 - 64 / w ^ 4 := by
  subst ew
  field_simp
  ring

/-- For R > 0 and a > 0, applying −(1/(2a)) d/da to (π/2)e^(−aR), the closed form of I₁, gives J2 = (π/2)R e^(−aR)/(2a). -/
theorem recurrence_gives_second_sine_integral_form (R a J2 : ℝ) (hR : 0 < R) (ha : 0 < a) (eJ2 : J2 = π / 2 * R * exp ((-a) * R) / (2 * a)) :
    (-deriv (fun a ↦ π / 2 * exp ((-a) * R)) a) / (2 * a) = J2 := by
  subst eJ2
  have hder : HasDerivAt (fun a ↦ π / 2 * exp ((-a) * R)) _ a :=
    ((hasDerivAt_id' _).fun_neg.mul_const R).exp.const_mul (π / 2)
  rw [hder.deriv]
  ring

/-- For R > 0 and a > 0, applying −(1/(4a)) d/da to (π/2)R e^(−aR)/(2a), the closed form of I₂, gives J3 = (π/2)R e^(−aR)(1 + aR)/(8a³). -/
theorem recurrence_gives_third_sine_integral_form (R a J3 : ℝ) (hR : 0 < R) (ha : 0 < a)
    (eJ3 : J3 = π / 2 * R * exp ((-a) * R) * (1 + a * R) / (8 * a ^ 3)) :
    (-deriv (fun a ↦ π / 2 * R * exp ((-a) * R) / (2 * a)) a) / (4 * a) = J3 := by
  subst eJ3
  have hder : HasDerivAt (fun a ↦ π / 2 * R * exp ((-a) * R) / (2 * a)) _ a :=
    (((hasDerivAt_id' _).fun_neg.mul_const R).exp.const_mul (π / 2 * R)).fun_div ((hasDerivAt_id' _).const_mul 2) (by positivity)
  rw [hder.deriv]
  ring

/-- For R > 0, with the closed forms of I₁ and I₂ at a = 2 inserted, (2/(πR))(I₁ + 4I₂) equals the atom–proton energy VR = e^(−2R)(1 + 1/R). -/
theorem sine_integral_forms_sum_to_atom_proton_energy (R VR : ℝ) (hR : 0 < R) (eVR : VR = exp ((-2) * R) * (1 + 1 / R)) :
    2 / (π * R) * (π / 2 * exp ((-2) * R) + 4 * (π / 2 * R * exp ((-2) * R) / (2 * 2))) = VR := by
  subst eVR
  field_simp
  ring

/-- For R > 0, with the closed forms of I₁ to I₄ at a = 2 inserted, (2/(πR))(I₁ + 4I₂ − 16I₃ − 64I₄) equals the two-atom energy Ees = e^(−2R)(1/R + 5/8 − 3R/4 − R²/6). -/
theorem sine_integral_forms_sum_to_two_atom_energy (R Ees : ℝ) (hR : 0 < R)
    (eEes : Ees = exp ((-2) * R) * (1 / R + 5 / 8 - 3 * R / 4 - R ^ 2 / 6)) :
    2 / (π * R) * (π / 2 * exp ((-2) * R) + 4 * (π / 2 * R * exp ((-2) * R) / (2 * 2)) - 16 * (π / 2 * R * exp ((-2) * R) * (1 + 2 * R) / (8 * 2 ^ 3)) - 64 * (π / 2 * R * exp ((-2) * R) * (3 + 3 * 2 * R + 2 ^ 2 * R ^ 2) / (48 * 2 ^ 5))) = Ees := by
  subst eEes
  field_simp
  ring

end ElectrostaticEnergyOfTwoHydrogenAtoms
